import Mathlib

/-!
# Vacancy density in a hot filament: full profile and Gaussian

Vacancies gather on the hot axis of a cylindrical filament of radius R. The temperature at distance r from the axis is taken as T(r) = T_m − ΔT·r²/R², and the steady vacancy density as n(r) ∝ exp[−U/(kT(r))], with a constant energy U > 0, Boltzmann's constant k and the value n₀ on the axis. This full profile is compared with the Gaussian n₀·exp(−r²/w²), where w = R·√(kT_m²/(U·ΔT)).

In the first theorem, t0 is T_m, u is U/k, d is ΔT and s is r²/R². In the second, x is r/w and s is kT_m/U.
-/

open Real

namespace VacancyDensityInAHotFilament

/-- For the full profile, ln(n₀/n) is the difference between U/(kT) at radius r and on the axis. It equals r²/w² divided by 1 − ΔT·r²/(R²·T_m). -/
theorem log_axial_to_local_density_ratio (t0 u d s : ℝ) (ht0 : 0 < t0) (hu : 0 < u) (hd : 0 < d) (hs : 0 < s)
    (hne : t0 - d * s ≠ 0) (hne1 : 1 - d * s / t0 ≠ 0) :
    u / (t0 - d * s) - u / t0 = u * d * s / t0 ^ 2 / (1 - d * s / t0) := by
  field_simp
  ring

/-- The value of ln(n₀/n) is x²/(1 − s·x²) for the full profile and x² for the Gaussian. The first minus the second, which is the logarithm of the Gaussian density divided by the full density, equals s·x⁴/(1 − s·x²). -/
theorem log_gaussian_to_full_density_ratio (x s : ℝ) (hx : 0 < x) (hs : 0 < s) (hne : 1 - s * x ^ 2 ≠ 0) :
    x ^ 2 / (1 - s * x ^ 2) - x ^ 2 = s * x ^ 4 / (1 - s * x ^ 2) := by
  grind

end VacancyDensityInAHotFilament
